import Mathlib

/-!
# Surface coverage during the dose and purge of an atomic layer etch cycle

In an atomic layer etch cycle, a gas modifies a surface during a dose and is absent during the following purge. The surface has equivalent, independent sites, each holding at most one molecule, and starts empty. The temperature is constant throughout, and the pressure is constant during the dose. Molecules stick only to empty sites and desorb intact. The coverage θ, the fraction of occupied sites, is taken to change at the rate a(1 − θ) − bθ during the dose and −bθ during the purge. Here a > 0 is the adsorption rate constant during the dose and b > 0 the desorption rate constant, both inverse times. The variable t is the time for which the surface has been dosed, and w is the time purged afterwards. The coverage after dosing is th = a/(a + b)·(1 − exp(−(a + b)t)), and that after purging is thr = th·exp(−bw).
-/

open Real

namespace SurfaceCoverageDuringTheDoseAnd

/-- For t > 0, the derivative of the dose coverage th with respect to t equals a(1 − th) − b·th, the rate of adsorption on empty sites minus the rate of desorption. -/
theorem dose_coverage_satisfies_rate_equation (a b t th : ℝ) (ha : 0 < a) (hb : 0 < b) (ht : 0 < t)
    (eth : th = a / (a + b) * (1 - exp ((-(a + b)) * t))) :
    deriv (fun t ↦ a / (a + b) * (1 - exp ((-(a + b)) * t))) t = a * (1 - th) - b * th := by
  subst eth
  have hder : HasDerivAt (fun t ↦ a / (a + b) * (1 - exp ((-(a + b)) * t))) _ t :=
    (((hasDerivAt_id' _).const_mul (-(a + b))).exp.const_sub 1).const_mul (a / (a + b))
  rw [hder.deriv]
  field_simp
  ring

/-- The expression for the dose coverage vanishes at t = 0, corresponding to an empty surface. -/
theorem dose_coverage_starts_at_zero (a b : ℝ) (ha : 0 < a) (hb : 0 < b) :
    a / (a + b) * (1 - exp ((-(a + b)) * 0)) = 0 := by
  norm_num

/-- At fixed dose time t > 0 and for w > 0, the derivative of the coverage thr with respect to the purge time w equals −b·thr, the change due to desorption alone. -/
theorem purge_coverage_satisfies_desorption_equation (a b t w th thr : ℝ) (ha : 0 < a) (hb : 0 < b) (ht : 0 < t) (hw : 0 < w)
    (eth : th = a / (a + b) * (1 - exp ((-(a + b)) * t))) (ethr : thr = th * exp ((-b) * w)) :
    deriv (fun w ↦ a / (a + b) * (1 - exp ((-(a + b)) * t)) * exp ((-b) * w)) w = (-b) * thr := by
  subst ethr eth
  have hder : HasDerivAt (fun w ↦ a / (a + b) * (1 - exp ((-(a + b)) * t)) * exp ((-b) * w)) _ w :=
    ((hasDerivAt_id' _).const_mul (-b)).exp.const_mul (a / (a + b) * (1 - exp ((-(a + b)) * t)))
  rw [hder.deriv]
  ring

/-- For t > 0, the derivative of th·exp(bt) with respect to the dose time t equals the adsorption rate per site, a(1 − th), multiplied by the same factor exp(bt). -/
theorem deriv_weighted_coverage_eq_weighted_adsorption_rate (a b t th : ℝ) (ha : 0 < a) (hb : 0 < b) (ht : 0 < t)
    (eth : th = a / (a + b) * (1 - exp ((-(a + b)) * t))) :
    deriv (fun t ↦ a / (a + b) * (1 - exp ((-(a + b)) * t)) * exp (b * t)) t = a * (1 - th) * exp (b * t) := by
  subst eth
  have hder : HasDerivAt (fun t ↦ a / (a + b) * (1 - exp ((-(a + b)) * t)) * exp (b * t)) _ t :=
    ((((hasDerivAt_id' _).const_mul (-(a + b))).exp.const_sub 1).const_mul (a / (a + b))).fun_mul ((hasDerivAt_id' _).const_mul b).exp
  rw [hder.deriv]
  field_simp
  ring

end SurfaceCoverageDuringTheDoseAnd
